import Mathlib

/-!
# Auger electron energy and fluorescence yield for a 2p hole in an ion with hydrogenic orbitals

An ion with filled K, L and M shells apart from one 2p hole is described by orbitals in the unscreened nuclear potential −Z/r, without spin-orbit coupling. In atomic units an orbital with principal quantum number n has energy −Z²/(2n²), where Z is the nuclear charge. The hole decays either by emitting a photon or by an Auger process, in which one M electron fills it and a second M electron is ejected.

In the theorem on the fluorescence yield, the nuclear charge is called x and treated as a continuous variable. The radiative width is taken to be proportional to x⁴ and the Auger width to be independent of x. The constant a is the Auger width divided by the coefficient of x⁴ in the radiative width. The fluorescence yield, the probability of decay by photon emission, is then x⁴/(x⁴ + a).
-/

open Real

namespace AugerElectronEnergyAndFluorescenceYield

/-- The binding energy of an L electron minus the binding energies of two M electrons is Z²/72, the kinetic energy of the ejected Auger electron. -/
theorem auger_electron_kinetic_energy (Z : ℝ) (hZ : 0 < Z) :
    Z ^ 2 / 8 - Z ^ 2 / 18 - Z ^ 2 / 18 = Z ^ 2 / 72 := by
  ring

/-- At fixed a, the derivative of the logarithm of the fluorescence yield with respect to the logarithm of the nuclear charge is four times the difference between one and the yield. -/
theorem fluorescence_yield_logarithmic_slope (x a : ℝ) (hx : 0 < x) (ha : 0 < a) :
    x * deriv (fun x ↦ log (x ^ 4 / (x ^ 4 + a))) x = 4 * (1 - x ^ 4 / (x ^ 4 + a)) := by
  have hder : HasDerivAt (fun x ↦ log (x ^ 4 / (x ^ 4 + a))) _ x :=
    (((hasDerivAt_id' _).fun_pow 4).fun_div (((hasDerivAt_id' _).fun_pow 4).add_const a) (by positivity)).log (by positivity)
  rw [hder.deriv]
  field_simp
  ring

end AugerElectronEnergyAndFluorescenceYield
